import Mathlib

/-!
# Avalanche multiplication noise in a MOSFET

Near the drain of an n-channel MOSFET, channel electrons create electron–hole pairs; holes create none. The extra electrons leave through the drain, the holes through the substrate contact. Each injected electron acts as one instantaneous charge pulse, with a gain independent of the other electrons' gains.

For two injected electrons, th is the phase difference 2πf(t₁ − t₂) at frequency f between their arrival times t₁ and t₂. Each delivers a charge, in units of the elementary charge q, of g1 with probability p or g2 with probability 1 − p.

For the drain current, x is the mean number of pairs per injected electron, so the mean gain is M = 1 + x. The channel delivers the mean current I₀ with noise spectrum S₀, and f0 = S₀/(2qI₀). The drain noise spectrum is taken as M²S₀ + 2qI₀M(M − 1).
-/

open Real

namespace AvalancheMultiplicationNoiseInAMosfet

/-- For two electrons with independent two-valued gains, the mean squared magnitude of the summed pulses, phases included, is the squared mean gain times the value for unit pulses, plus twice the gain variance p(1 − p)(g1 − g2)². -/
theorem two_pulse_mean_square_eq_mean_gain_term_add_variance_term (th g1 g2 p : ℝ) (hth : 0 < th) (hg1 : 0 < g1) (hg2 : 0 < g2) (hp : 0 < p) :
    p ^ 2 * (2 * g1 ^ 2 + 2 * g1 ^ 2 * cos th) + 2 * p * (1 - p) * (g1 ^ 2 + g2 ^ 2 + 2 * g1 * g2 * cos th) + (1 - p) ^ 2 * (2 * g2 ^ 2 + 2 * g2 ^ 2 * cos th) = (p * g1 + (1 - p) * g2) ^ 2 * (2 + 2 * cos th) + 2 * p * (1 - p) * (g1 - g2) ^ 2 := by
  ring

/-- In units of 2qI₀, the drain noise exceeds the channel noise by the shot noise x of the substrate current, plus 2·x·f0 from amplified channel noise, plus the second-order term x²(f0 + 1). -/
theorem drain_noise_sub_channel_noise_eq (x f0 : ℝ) (hx : 0 < x) (hf0 : 0 < f0) :
    (1 + x) ^ 2 * f0 + (1 + x) * x - f0 = x + 2 * x * f0 + x ^ 2 * (f0 + 1) := by
  ring

end AvalancheMultiplicationNoiseInAMosfet
